import Mathlib

/-!
# Flux flow at finite vortex density: the correction to the Bardeen–Stephen viscosity

A triangular vortex lattice in a superconducting film moves rigidly along x at speed vs in a uniform perpendicular induction Bz. Each cell, of area Ph/Bz (Ph is the flux quantum), contains a normal core of radius xs. Outside the cores the London equations hold; normal carriers with resistivity rs dissipate heat everywhere. The viscosity is the heat per unit time and vortex length divided by vs².

With Bc2 = Ph/(2π·xs²), bs = Bz/Bc2 is the reduced field, al = bs/2 the area fraction of the cores, and Es = Bc2·vs the electric field in an isolated vortex's core. The lattice's electric field is Bz·vs·ŷ − ∇u. In polar coordinates (r, ph) about a vortex, with ph measured from x, the first angular harmonic of u is −Es·(xs²/r − al·r)·sin ph outside the core and −Es·(1 − al)·r·sin ph inside.
-/

open Real

namespace FluxFlowAtFiniteVortexDensity

/-- Twice the core heat of an isolated vortex, 2π·xs²·Es²/rs with Es = Ph·vs/(2π·xs²), divided by vs², equals the Bardeen–Stephen viscosity Ph²/(2π·xs²·rs). -/
theorem bardeen_stephen_viscosity_from_twice_core_heat (xs vs Ph rs : ℝ) (hxs : 0 < xs) (hvs : 0 < vs) (hPh : 0 < Ph) (hrs : 0 < rs) :
    2 * π * xs ^ 2 * (Ph * vs / (2 * π * xs ^ 2)) ^ 2 / (rs * vs ^ 2) = Ph ^ 2 / (2 * π * xs ^ 2 * rs) := by
  field_simp

/-- The core field of an isolated vortex, multiplied by the core area and divided by the cell area, equals Bz·vs/2, half the mean electric field of the moving lattice. -/
theorem isolated_core_field_gives_half_mean_field (xs vs Bz Ph : ℝ) (hxs : 0 < xs) (hvs : 0 < vs) (hBz : 0 < Bz) (hPh : 0 < Ph) :
    π * xs ^ 2 * (Ph * vs / (2 * π * xs ^ 2)) / (Ph / Bz) = Bz * vs / 2 := by
  field_simp

/-- The outer and inner expressions for the first angular harmonic of the potential u agree at the core boundary r = xs. -/
theorem potential_first_harmonic_continuous_at_core_boundary (xs Es al ph : ℝ) (hxs : 0 < xs) (hEs : 0 < Es) (hal : 0 < al) :
    (-Es) * (xs ^ 2 / xs - al * xs) * sin ph = (-Es) * (1 - al) * xs * sin ph := by
  field_simp

/-- At r = xs, the radial derivative of the outer expression for the first harmonic of u exceeds that of the inner one by 2·Es·sin ph, independently of al. -/
theorem potential_first_harmonic_radial_derivative_jump (xs Es al ph : ℝ) (hxs : 0 < xs) (hEs : 0 < Es) (hal : 0 < al) :
    deriv (fun r ↦ (-Es) * (xs ^ 2 / r - al * r) * sin ph) xs - deriv (fun r ↦ (-Es) * (1 - al) * r * sin ph) xs = 2 * Es * sin ph := by
  have hder1 : HasDerivAt (fun r ↦ (-Es) * (xs ^ 2 / r - al * r) * sin ph) _ xs :=
    ((((hasDerivAt_const _ (xs ^ 2)).fun_div (hasDerivAt_id' _) (by positivity)).fun_sub ((hasDerivAt_id' _).const_mul al)).const_mul (-Es)).mul_const (sin ph)
  have hder2 : HasDerivAt (fun r ↦ (-Es) * (1 - al) * r * sin ph) _ xs :=
    ((hasDerivAt_id' _).const_mul ((-Es) * (1 - al))).mul_const (sin ph)
  rw [hder1.deriv, hder2.deriv]
  field_simp
  ring

/-- The two contributions to the cell integral of the squared electric field, (2·al·Es)²·π·xs²/al from the mean field and 2(1 − al)·π·xs²·Es² from ∇u, add up to 2(1 + al)·π·xs²·Es². -/
theorem sum_of_mean_field_and_gradient_contributions (xs Es al : ℝ) (hxs : 0 < xs) (hEs : 0 < Es) (hal : 0 < al) :
    (2 * al * Es) ^ 2 * π * xs ^ 2 / al + 2 * (1 - al) * π * xs ^ 2 * Es ^ 2 = 2 * (1 + al) * π * xs ^ 2 * Es ^ 2 := by
  field_simp
  ring

/-- The added viscosity, the Bardeen–Stephen value times the core area fraction π·xs²·Bz/Ph, equals Ph·Bz/(2·rs), which does not contain the core radius. -/
theorem added_viscosity_independent_of_core_radius (xs Bz Ph rs : ℝ) (hxs : 0 < xs) (hBz : 0 < Bz) (hPh : 0 < Ph) (hrs : 0 < rs) :
    Ph ^ 2 / (2 * π * xs ^ 2 * rs) * (π * xs ^ 2 * Bz / Ph) = Ph * Bz / (2 * rs) := by
  field_simp

/-- The lattice's flux-flow conductivity in units of the normal conductivity, (1 + bs/2)/bs, equals the Bardeen–Stephen value 1/bs plus the constant 1/2. -/
theorem reduced_conductivity_is_dilute_value_plus_half (bs : ℝ) (hbs : 0 < bs) :
    (1 + bs / 2) / bs = 1 / bs + 1 / 2 := by
  field_simp

end FluxFlowAtFiniteVortexDensity
